import Mathlib

/-!
# Two derivatives behind the bound on near-field radiative conductance

Two bodies exchange thermal radiation across a vacuum gap. The heat transfer coefficient is bounded by the largest conductance of one wave channel times the number of channels below a lateral wavevector cutoff.

The first theorem concerns the channel conductance. There w is the mode energy ħω, th is the thermal energy k_B·T, and w/(exp(w/th) − 1) is the mode's Bose–Einstein mean energy without the zero-point part.

The second concerns the cutoff, assumed to be the inverse Thomas–Fermi screening length of a degenerate free electron gas with two spin states per wavevector. There w is the Fermi energy E_F in units with ħ = mₑ = 1, so √(2w) is the Fermi wavenumber and (√(2w))³/(3π²) is the electron density n. In the Thomas–Fermi model, a static potential changes the density by shifting the local Fermi energy.
-/

open Real

namespace TwoDerivativesBehindTheBoundOn

/-- For positive mode energy ħω and positive thermal energy k_B·T, the derivative of the Bose–Einstein mean energy with respect to k_B·T is x²eˣ/(eˣ − 1)², where x = ħω/(k_B·T). -/
theorem deriv_mean_mode_energy_wrt_thermal_energy (w th : ℝ) (hw : 0 < w) (hth : 0 < th) (hne : exp (w / th) - 1 ≠ 0)
    (hne1 : (exp (w / th) - 1) ^ 2 ≠ 0) :
    deriv (fun th ↦ w / (exp (w / th) - 1)) th = (w / th) ^ 2 * exp (w / th) / (exp (w / th) - 1) ^ 2 := by
  have hder : HasDerivAt (fun th ↦ w / (exp (w / th) - 1)) _ th :=
    (hasDerivAt_const _ w).fun_div (((hasDerivAt_const _ w).fun_div (hasDerivAt_id' _) (by positivity)).exp.sub_const 1) hne
  rw [hder.deriv]
  ring

/-- For positive Fermi energy E_F, the derivative of the free electron density n = (√(2E_F))³/(3π²) with respect to E_F is 3n/(2E_F). -/
theorem deriv_electron_density_wrt_fermi_energy (w : ℝ) (hw : 0 < w) :
    deriv (fun w ↦ (√(2 * w)) ^ 3 / (3 * π ^ 2)) w = 3 * ((√(2 * w)) ^ 3 / (3 * π ^ 2)) / (2 * w) := by
  have hder : HasDerivAt (fun w ↦ (√(2 * w)) ^ 3 / (3 * π ^ 2)) _ w :=
    ((((hasDerivAt_id' _).const_mul 2).sqrt (by positivity)).fun_pow 3).div_const (3 * π ^ 2)
  rw [hder.deriv]
  grind

end TwoDerivativesBehindTheBoundOn
